import Mathlib

/-!
# Dissociative diffusion of silver in germanium: response of the effective diffusivity to trapping and temperature

Silver diffuses into germanium by Agᵢ + V ⇌ Agₛ: a mobile interstitial fills a vacancy and becomes an immobile substitutional atom. Assume dilute concentrations, local mass action, and that one species X (vacancies or interstitials) limits the exchange. The effective diffusivity is then D* = D_X·c_X/(c_X + c_s), where D_X is the diffusivity of X, and c_X, c_s are the equilibrium concentrations of X and substitutional silver. The bound fraction is f = c_s/(c_X + c_s).

In the first theorem, p = c_X, q = c_s, and rho1 is a factor multiplying the trapping ratio c_s/c_X. In the second, b = 1/(k_B·T), and Arrhenius laws are assumed: D_X ∝ exp(−E1·b), c_X = p·exp(−H1·b), c_s = q·exp(−H2·b). Here p and q are constant prefactors, E1 is the migration energy of X, H1 its formation or solution enthalpy, and H2 the solution enthalpy of substitutional silver.
-/

open Real

namespace DissociativeDiffusionOfSilverInGermanium

/-- For positive concentrations p and q, the logarithmic derivative of the free fraction p/(p + rho1·q) with respect to the trapping factor rho1, taken at rho1 = 1, equals minus the bound fraction q/(p + q). -/
theorem log_sensitivity_of_free_fraction_to_trapping_eq_neg_bound_fraction (p q : ℝ) (hp : 0 < p) (hq : 0 < q) :
    1 * deriv (fun rho1 ↦ log (p / (p + rho1 * q))) 1 = (-q) / (p + q) := by
  have hder : HasDerivAt (fun rho1 ↦ log (p / (p + rho1 * q))) _ 1 :=
    ((hasDerivAt_const _ p).fun_div (((hasDerivAt_id' _).mul_const q).const_add p) (by positivity)).log (by positivity)
  rw [hder.deriv]
  field_simp
  ring

/-- For Arrhenius laws with positive prefactors, energies and b, the apparent activation energy −d(ln D*)/db equals E1 + (H1 − H2)·f, where f is the bound fraction at that temperature. D* is expressed in units of the constant prefactor of D_X. -/
theorem apparent_activation_energy_of_effective_diffusivity (p q b E1 H1 H2 : ℝ) (hp : 0 < p) (hq : 0 < q) (hb : 0 < b) (hE1 : 0 < E1) (hH1 : 0 < H1)
    (hH2 : 0 < H2) :
    -deriv (fun b ↦ log (exp ((-E1) * b) * p * exp ((-H1) * b) / (p * exp ((-H1) * b) + q * exp ((-H2) * b)))) b = E1 + (H1 - H2) * q * exp ((-H2) * b) / (p * exp ((-H1) * b) + q * exp ((-H2) * b)) := by
  have hder : HasDerivAt (fun b ↦ log (exp ((-E1) * b) * p * exp ((-H1) * b) / (p * exp ((-H1) * b) + q * exp ((-H2) * b)))) _ b :=
    (((((hasDerivAt_id' _).const_mul (-E1)).exp.mul_const p).fun_mul ((hasDerivAt_id' _).const_mul (-H1)).exp).fun_div ((((hasDerivAt_id' _).const_mul (-H1)).exp.const_mul p).fun_add (((hasDerivAt_id' _).const_mul (-H2)).exp.const_mul q)) (by positivity)).log (by positivity)
  rw [hder.deriv]
  field_simp
  ring

end DissociativeDiffusionOfSilverInGermanium
